import Mathlib

/-!
# Condensate fraction and decay amplitude from the one-body density matrix of a Bose gas

In a uniform Bose gas (particle mass msym, density nsym, superfluid density nsup, sound speed csym; hb = ħ, kT = k_BT), long waves are assumed to be small phase fluctuations θ_k with energy hb²·nsup·k²|θ_k|²/(2·msym) at wavenumber k, where nsup = nsym at T = 0. pole0 and poleT are the small-k forms of ⟨|θ_k|²⟩ at T = 0 and T > 0.

The one-body density matrix at separation s, divided by nsym, is taken as g = f0(1 + L0·x), with condensate fraction f0 and amplitude L0. At T = 0, x = 1/s² and L0 = msym·csym/(4π²·hb·nsym); at T > 0, x = 1/s and L0 = msym·kT/(4π·hb²·nsup). Data y1, y3 for g at x1, x3, with independent standard errors σ, give the estimates fx = (x1·y3 − x3·y1)/(x1 − x3) and Lx = (y1 − y3)/(x1·y3 − x3·y1).
-/

open Real

namespace CondensateFractionAndDecayAmplitudeFrom

/-- At T = 0, a mode with mean square phase pole0 = msym·csym/(2·hb·nsym·k) has superflow energy hb·csym·k/4, half its zero-point energy. -/
theorem ground_state_flow_energy_eq_half_zero_point_energy (k hb msym csym nsym pole0 : ℝ) (hk : 0 < k) (hhb : 0 < hb) (hmsym : 0 < msym)
    (hcsym : 0 < csym) (hnsym : 0 < nsym)
    (epole0 : pole0 = msym * csym / (2 * hb * nsym * k)) :
    hb ^ 2 * nsym * k ^ 2 * pole0 / (2 * msym) = hb * csym * k / 4 := by
  subst epole0
  field_simp
  ring

/-- For two distinct points lying exactly on g = f0(1 + L0·x), the estimate of the condensate fraction equals f0. -/
theorem two_point_estimate_recovers_condensate_fraction (f0 L0 x1 x3 : ℝ) (hf0 : 0 < f0) (hL0 : 0 < L0) (hx1 : 0 < x1) (hx3 : 0 < x3)
    (hne : x1 - x3 ≠ 0) :
    (x1 * (f0 * (1 + L0 * x3)) - x3 * (f0 * (1 + L0 * x1))) / (x1 - x3) = f0 := by
  field_simp
  ring

/-- For two distinct points lying exactly on g = f0(1 + L0·x), the estimate of the amplitude equals L0. -/
theorem two_point_estimate_recovers_amplitude (f0 L0 x1 x3 : ℝ) (hf0 : 0 < f0) (hL0 : 0 < L0) (hx1 : 0 < x1) (hx3 : 0 < x3)
    (hne : x1 * (f0 * (1 + L0 * x3)) - x3 * (f0 * (1 + L0 * x1)) ≠ 0) :
    (f0 * (1 + L0 * x1) - f0 * (1 + L0 * x3)) / (x1 * (f0 * (1 + L0 * x3)) - x3 * (f0 * (1 + L0 * x1))) = L0 := by
  grind

/-- The derivative of the estimated condensate fraction with respect to the data value y1 is −x3/(x1 − x3). -/
theorem fraction_estimate_deriv_y1 (x1 x3 y1 y3 : ℝ) (hx1 : 0 < x1) (hx3 : 0 < x3) (hy1 : 0 < y1) (hy3 : 0 < y3)
    (hne : x1 - x3 ≠ 0) :
    deriv (fun y1 ↦ (x1 * y3 - x3 * y1) / (x1 - x3)) y1 = (-x3) / (x1 - x3) := by
  have hder : HasDerivAt (fun y1 ↦ (x1 * y3 - x3 * y1) / (x1 - x3)) _ y1 :=
    (((hasDerivAt_id' _).const_mul x3).const_sub (x1 * y3)).div_const (x1 - x3)
  rw [hder.deriv]
  ring

/-- The derivative of the estimated condensate fraction with respect to the data value y3 is x1/(x1 − x3). -/
theorem fraction_estimate_deriv_y3 (x1 x3 y1 y3 : ℝ) (hx1 : 0 < x1) (hx3 : 0 < x3) (hy1 : 0 < y1) (hy3 : 0 < y3)
    (hne : x1 - x3 ≠ 0) :
    deriv (fun y3 ↦ (x1 * y3 - x3 * y1) / (x1 - x3)) y3 = x1 / (x1 - x3) := by
  have hder : HasDerivAt (fun y3 ↦ (x1 * y3 - x3 * y1) / (x1 - x3)) _ y3 :=
    (((hasDerivAt_id' _).const_mul x1).sub_const (x3 * y1)).div_const (x1 - x3)
  rw [hder.deriv]
  ring

/-- The derivative of the estimated amplitude Lx with respect to y1, divided by Lx, is y3/(fx·(y1 − y3)). -/
theorem amplitude_estimate_relative_deriv_y1 (x1 x3 y1 y3 Lx fx : ℝ) (hx1 : 0 < x1) (hx3 : 0 < x3) (hy1 : 0 < y1) (hy3 : 0 < y3)
    (hne : x1 * y3 - x3 * y1 ≠ 0) (hne1 : x1 - x3 ≠ 0) (hne2 : Lx ≠ 0)
    (hne3 : fx * (y1 - y3) ≠ 0) (eLx : Lx = (y1 - y3) / (x1 * y3 - x3 * y1))
    (efx : fx = (x1 * y3 - x3 * y1) / (x1 - x3)) :
    deriv (fun y1 ↦ (y1 - y3) / (x1 * y3 - x3 * y1)) y1 / Lx = y3 / (fx * (y1 - y3)) := by
  subst efx eLx
  have hder : HasDerivAt (fun y1 ↦ (y1 - y3) / (x1 * y3 - x3 * y1)) _ y1 :=
    ((hasDerivAt_id' _).sub_const y3).fun_div (((hasDerivAt_id' _).const_mul x3).const_sub (x1 * y3)) hne
  rw [hder.deriv]
  field_simp
  ring

/-- The derivative of the estimated amplitude Lx with respect to y3, divided by Lx, is −y1/(fx·(y1 − y3)). -/
theorem amplitude_estimate_relative_deriv_y3 (x1 x3 y1 y3 Lx fx : ℝ) (hx1 : 0 < x1) (hx3 : 0 < x3) (hy1 : 0 < y1) (hy3 : 0 < y3)
    (hne : x1 * y3 - x3 * y1 ≠ 0) (hne1 : x1 - x3 ≠ 0) (hne2 : Lx ≠ 0)
    (hne3 : fx * (y1 - y3) ≠ 0) (eLx : Lx = (y1 - y3) / (x1 * y3 - x3 * y1))
    (efx : fx = (x1 * y3 - x3 * y1) / (x1 - x3)) :
    deriv (fun y3 ↦ (y1 - y3) / (x1 * y3 - x3 * y1)) y3 / Lx = (-y1) / (fx * (y1 - y3)) := by
  subst efx eLx
  have hder : HasDerivAt (fun y3 ↦ (y1 - y3) / (x1 * y3 - x3 * y1)) _ y3 :=
    ((hasDerivAt_id' _).const_sub y1).fun_div (((hasDerivAt_id' _).const_mul x1).sub_const (x3 * y1)) hne
  rw [hder.deriv]
  field_simp
  ring

/-- If the values of g = f0(1 + L0·x) at both points are multiplied by the same positive normalisation factor eta, the estimate of the amplitude still equals L0. -/
theorem common_normalisation_cancels_from_amplitude_estimate (eta f0 L0 x1 x3 : ℝ) (heta : 0 < eta) (hf0 : 0 < f0) (hL0 : 0 < L0) (hx1 : 0 < x1)
    (hx3 : 0 < x3)
    (hne : x1 * (eta * f0 * (1 + L0 * x3)) - x3 * (eta * f0 * (1 + L0 * x1)) ≠ 0) :
    (eta * f0 * (1 + L0 * x1) - eta * f0 * (1 + L0 * x3)) / (x1 * (eta * f0 * (1 + L0 * x3)) - x3 * (eta * f0 * (1 + L0 * x1))) = L0 := by
  grind

/-- The squared derivatives of the estimated condensate fraction with respect to y1 and y3 sum to (x1² + x3²)/(x1 − x3)². This is the factor multiplying σ² in its variance under first-order error propagation. -/
theorem fraction_estimate_sum_sq_derivs (x1 x3 y1 y3 : ℝ) (hx1 : 0 < x1) (hx3 : 0 < x3) (hy1 : 0 < y1) (hy3 : 0 < y3)
    (hne : x1 - x3 ≠ 0) (hne1 : (x1 - x3) ^ 2 ≠ 0) :
    (deriv (fun y1 ↦ (x1 * y3 - x3 * y1) / (x1 - x3)) y1) ^ 2 + (deriv (fun y3 ↦ (x1 * y3 - x3 * y1) / (x1 - x3)) y3) ^ 2 = (x1 ^ 2 + x3 ^ 2) / (x1 - x3) ^ 2 := by
  have hder1 : HasDerivAt (fun y1 ↦ (x1 * y3 - x3 * y1) / (x1 - x3)) _ y1 :=
    (((hasDerivAt_id' _).const_mul x3).const_sub (x1 * y3)).div_const (x1 - x3)
  have hder2 : HasDerivAt (fun y3 ↦ (x1 * y3 - x3 * y1) / (x1 - x3)) _ y3 :=
    (((hasDerivAt_id' _).const_mul x1).sub_const (x3 * y1)).div_const (x1 - x3)
  rw [hder1.deriv, hder2.deriv]
  field_simp
  ring

/-- The sum of the squared derivatives of the estimated amplitude Lx with respect to y1 and y3, divided by Lx², is (y1² + y3²)/(fx·(y1 − y3))². This is the factor multiplying σ² in its squared relative error under first-order error propagation. -/
theorem amplitude_estimate_relative_sum_sq_derivs (x1 x3 y1 y3 Lx fx : ℝ) (hx1 : 0 < x1) (hx3 : 0 < x3) (hy1 : 0 < y1) (hy3 : 0 < y3)
    (hne : x1 * y3 - x3 * y1 ≠ 0) (hne1 : x1 - x3 ≠ 0) (hne2 : Lx ^ 2 ≠ 0)
    (hne3 : (fx * (y1 - y3)) ^ 2 ≠ 0) (eLx : Lx = (y1 - y3) / (x1 * y3 - x3 * y1))
    (efx : fx = (x1 * y3 - x3 * y1) / (x1 - x3)) :
    ((deriv (fun y1 ↦ (y1 - y3) / (x1 * y3 - x3 * y1)) y1) ^ 2 + (deriv (fun y3 ↦ (y1 - y3) / (x1 * y3 - x3 * y1)) y3) ^ 2) / Lx ^ 2 = (y1 ^ 2 + y3 ^ 2) / (fx * (y1 - y3)) ^ 2 := by
  subst efx eLx
  have hder1 : HasDerivAt (fun y1 ↦ (y1 - y3) / (x1 * y3 - x3 * y1)) _ y1 :=
    ((hasDerivAt_id' _).sub_const y3).fun_div (((hasDerivAt_id' _).const_mul x3).const_sub (x1 * y3)) hne
  have hder2 : HasDerivAt (fun y3 ↦ (y1 - y3) / (x1 * y3 - x3 * y1)) _ y3 :=
    ((hasDerivAt_id' _).const_sub y1).fun_div (((hasDerivAt_id' _).const_mul x1).sub_const (x3 * y1)) hne
  rw [hder1.deriv, hder2.deriv]
  field_simp
  ring

end CondensateFractionAndDecayAmplitudeFrom
